import Mathlib

/-!
# Beam flux from a gauge reading: source drift and incomplete cracking of arsenic

An ionisation gauge reads the number density of a narrow, collisionless molecular beam, from which the flux is inferred.

For a Maxwellian source (temperature T, molecular mass M) drifting along the beam axis, u is the molecular speed and z the drift velocity, both in units of √(2k_BT/M). The density weight is u²·exp(−(u−z)²) and the flux weight is u³·exp(−(u−z)²).

For a beam of As₂ and As₄ at one temperature, without drift, the two signals add. Dimers carry the fraction xs of the atom flux, tetramers the fraction y = 1 − xs. With ionisation sensitivities η₂ and η₄, rh = η₄/(√2·η₂) is the tetramer-to-dimer signal ratio at equal atom flux. The cracking factor K = 1/(xs + rh·(1 − xs)), taken as given, is the true atom flux divided by that inferred from the same reading assuming pure As₂.
-/

open Real

namespace BeamFluxFromAGaugeReading

/-- For positive speed u and drift z, the derivative of the flux weight u³·exp(−(u−z)²) with respect to z is 2u⁴·exp(−(u−z)²) − 2z·u³·exp(−(u−z)²). -/
theorem flux_weight_derivative_in_drift (u z : ℝ) (hu : 0 < u) (hz : 0 < z) :
    deriv (fun z ↦ u ^ 3 * exp (-(u - z) ^ 2)) z = 2 * u ^ 4 * exp (-(u - z) ^ 2) - 2 * z * u ^ 3 * exp (-(u - z) ^ 2) := by
  have hder : HasDerivAt (fun z ↦ u ^ 3 * exp (-(u - z) ^ 2)) _ z :=
    (((hasDerivAt_id' _).const_sub u).fun_pow 2).fun_neg.exp.const_mul (u ^ 3)
  rw [hder.deriv]
  ring

/-- At complete cracking, y = 0, the derivative of the cracking factor with respect to the tetramer fraction y is −(rh − 1). -/
theorem cracking_factor_slope_at_complete_cracking (rh : ℝ) (hrh : 0 < rh) (hne : 1 - 0 + rh * 0 ≠ 0) :
    deriv (fun y ↦ 1 / (1 - y + rh * y)) 0 = -(rh - 1) := by
  have hder : HasDerivAt (fun y ↦ 1 / (1 - y + rh * y)) _ 0 :=
    (hasDerivAt_const _ 1).fun_div (((hasDerivAt_id' _).const_sub 1).fun_add ((hasDerivAt_id' _).const_mul rh)) (by positivity)
  rw [hder.deriv]
  ring

/-- For a pure tetramer beam, xs = 0, the derivative of the cracking factor with respect to the dimer fraction xs is (1 − 1/rh)/rh. -/
theorem cracking_factor_slope_at_no_cracking (rh : ℝ) (hrh : 0 < rh) (hne : 0 + rh * (1 - 0) ≠ 0) :
    deriv (fun xs ↦ 1 / (xs + rh * (1 - xs))) 0 = (1 - 1 / rh) / rh := by
  have hder : HasDerivAt (fun xs ↦ 1 / (xs + rh * (1 - xs))) _ 0 :=
    (hasDerivAt_const _ 1).fun_div ((hasDerivAt_id' _).fun_add (((hasDerivAt_id' _).const_sub 1).const_mul rh)) (by positivity)
  rw [hder.deriv]
  field_simp
  ring

/-- At the dimer fraction xs = rh/(1 + rh), where dimers and tetramers give equal signals, the cracking factor is the mean of its pure-dimer value 1 and its pure-tetramer value 1/rh. -/
theorem cracking_factor_halfway_at_equal_signals (rh : ℝ) (hrh : 0 < rh) (hne : rh / (1 + rh) + rh * (1 - rh / (1 + rh)) ≠ 0) :
    1 / (rh / (1 + rh) + rh * (1 - rh / (1 + rh))) = (1 + 1 / rh) / 2 := by
  field_simp
  ring

end BeamFluxFromAGaugeReading
